import Mathlib

/-!
# Step rates and ¹⁸O tracer in the uptake of oxygen by an oxide film

Water vapour fills a surface oxygen vacancy of an oxide film, leaving two H atoms on hydrogen sites (step 1); the oxygen moves into a film vacancy (step 2); the H atoms leave as H₂ (step h). Per unit area, step 1 has forward rate f1 and backward rate b1; step 2 has forward rate f2 and, at steady state, backward rate f2 − f1 + b1.

The well-mixed surface holds n0 oxygen atoms per unit area; xs is their labelled fraction at time t after the vapour is switched to fully ¹⁸O-labelled, the film staying unlabelled, without isotope effects.

For mass action with randomly occupied sites, q1f, q2f, qhf are forward and q1b, q2b, qhb backward rates, with rate constants k1, k2, kh and kb1, kb2, kbh. Activities are w (water vapour) and ah (H₂); occupied fractions are y (surface oxygen sites), z (hydrogen sites) and uf (film oxygen sites).
-/

open Real

namespace StepRatesAndOTracerIn

/-- The unidirectional rate of oxygen from gas to film, f1·f2/(b1 + f2), minus that from film to gas, b1·(f2 − f1 + b1)/(b1 + f2), equals the net rate f1 − b1 of step 1. -/
theorem unidirectional_rate_difference_eq_net_rate (f1 b1 f2 : ℝ) (hf1 : 0 < f1) (hb1 : 0 < b1) (hf2 : 0 < f2) :
    (f1 * f2 - b1 * (f2 - f1 + b1)) / (b1 + f2) = f1 - b1 := by
  field_simp
  ring

/-- For mass-action rates, the product of the three forward rates divided by the product of the three backward rates equals the product of the three equilibrium constants times w·(1 − uf)/(uf·ah). -/
theorem forward_backward_rate_ratio_of_three_steps (k1 kb1 k2 kb2 kh kbh w ah y z uf q1b q1f q2b q2f qhb qhf : ℝ) (hk1 : 0 < k1)
    (hkb1 : 0 < kb1) (hk2 : 0 < k2) (hkb2 : 0 < kb2) (hkh : 0 < kh) (hkbh : 0 < kbh)
    (hw : 0 < w) (hah : 0 < ah) (hy : 0 < y) (hz : 0 < z) (huf : 0 < uf)
    (hne : q1b * q2b * qhb ≠ 0) (eq1b : q1b = kb1 * y * z ^ 2)
    (eq1f : q1f = k1 * w * (1 - y) * (1 - z) ^ 2) (eq2b : q2b = kb2 * (1 - y) * uf)
    (eq2f : q2f = k2 * y * (1 - uf)) (eqhb : qhb = kbh * ah * (1 - z) ^ 2)
    (eqhf : qhf = kh * z ^ 2) :
    q1f * q2f * qhf / (q1b * q2b * qhb) = k1 * k2 * kh / (kb1 * kb2 * kbh) * w * (1 - uf) / (uf * ah) := by
  subst eqhf eqhb eq2f eq2b eq1f eq1b
  grind

/-- The labelled fraction f1/(b1 + f2)·(1 − exp(−(b1 + f2)·t/n0)) satisfies the label balance of the surface: n0 times its time derivative equals the supply f1 from the vapour minus the loss (b1 + f2)·xs to gas and film. -/
theorem surface_labelled_fraction_satisfies_balance (f1 b1 f2 t n0 xs : ℝ) (hf1 : 0 < f1) (hb1 : 0 < b1) (hf2 : 0 < f2) (ht : 0 < t)
    (hn0 : 0 < n0) (exs : xs = f1 / (b1 + f2) * (1 - exp ((-(b1 + f2)) * t / n0))) :
    n0 * deriv (fun t ↦ f1 / (b1 + f2) * (1 - exp ((-(b1 + f2)) * t / n0))) t = f1 - (b1 + f2) * xs := by
  subst exs
  have hder : HasDerivAt (fun t ↦ f1 / (b1 + f2) * (1 - exp ((-(b1 + f2)) * t / n0))) _ t :=
    ((((hasDerivAt_id' _).const_mul (-(b1 + f2))).div_const n0).exp.const_sub 1).const_mul (f1 / (b1 + f2))
  rw [hder.deriv]
  field_simp
  ring

end StepRatesAndOTracerIn
